import Mathlib

/-!
# Two-electron level sum and ground-configuration energy of a shell with Kanamori interaction

An isolated shell of degenerate orbitals has a Kanamori interaction with intra-orbital repulsion u and Hund coupling w. Its density-density part assigns each electron pair the energy u in the same orbital, u − 2w in different orbitals with opposite spins, and u − 3w in different orbitals with equal spins. The full interaction adds spin flip and pair hopping. For q orbitals, its two-electron levels are taken as given: u − 3w (triplets, 3q(q − 1)/2 states), u − w (singlets, q(q − 1)/2 + q − 1 states) and u + (q − 1)w (one singlet). In a d shell (five orbitals) with 5 + kk electrons, kk is the number of doubly occupied orbitals when five electrons have spin up and kk have spin down; kk = 1 is d⁶. The theorems are algebraic identities in positive real variables.
-/

open Real

namespace TwoElectronLevelSumAndGround

/-- The two-electron levels of the full Kanamori interaction in q orbitals, weighted by their degeneracies, sum to q(2q − 1)u − 5q(q − 1)w. -/
theorem degeneracy_weighted_sum_of_two_electron_levels (u w q : ℝ) (hu : 0 < u) (hw : 0 < w) (hq : 0 < q) :
    3 * q * (q - 1) / 2 * (u - 3 * w) + (q * (q - 1) / 2 + q - 1) * (u - w) + u + (q - 1) * w = q * (2 * q - 1) * u - 5 * q * (q - 1) * w := by
  ring

/-- For a d shell with five spin-up and kk spin-down electrons, the density-density energies of the kk same-orbital pairs, the 4·kk opposite-spin pairs in different orbitals and the 10 + kk(kk − 1)/2 equal-spin pairs sum to (u − 3w)(5 + kk)(4 + kk)/2 + 7w·kk. -/
theorem d_shell_high_spin_pair_energy_sum (u w kk : ℝ) (hu : 0 < u) (hw : 0 < w) (hkk : 0 < kk) :
    u * kk + (u - 2 * w) * 4 * kk + (u - 3 * w) * (10 + kk * (kk - 1) / 2) = (u - 3 * w) * (5 + kk) * (4 + kk) / 2 + 7 * w * kk := by
  ring

end TwoElectronLevelSumAndGround
